import Mathlib

/-!
# Peak load and bond energy of a chevron bond specimen

Two equal beam arms of width B, thickness d and Young's modulus Y along their length are pulled apart by opposite forces at the load line. The bond between them widens linearly from zero at distance s0 from the load line to B at distance s1, with s1 > 2·s0. The crack length a runs from the load line to the straight crack front. Each arm bends as a linear elastic cantilever clamped at the front, without shear deflection. Growth is quasi-static, and bond separation is the only energy sink.

G is the bond energy per unit area, counted once and uniform. Inside the chevron, the squared load for growth is G·Y·B²·d³·(a − s0)/(12·a²·(s1 − s0)). Pm2 is the squared peak load, P the measured peak load, and Gf the bond energy calculated from P.
-/

open Real

namespace PeakLoadAndBondEnergyOf

/-- Inside the chevron, the squared growth load varies with crack length as (a − s0)/a². The derivative of this factor with respect to a is (2·s0 − a)/a³. -/
theorem deriv_squared_load_factor_wrt_crack_length (a s0 : ℝ) (ha : 0 < a) (hs0 : 0 < s0) :
    deriv (fun a ↦ (a - s0) / a ^ 2) a = (2 * s0 - a) / a ^ 3 := by
  have hder : HasDerivAt (fun a ↦ (a - s0) / a ^ 2) _ a :=
    ((hasDerivAt_id' _).sub_const s0).fun_div ((hasDerivAt_id' _).fun_pow 2) (by positivity)
  rw [hder.deriv]
  field_simp
  ring

/-- At crack length 2·s0, the expression for the squared growth load inside the chevron equals G·Y·B²·d³/(48·s0·(s1 − s0)). -/
theorem squared_growth_load_at_twice_apex_distance (Y B d s0 s1 G Pm2 : ℝ) (hY : 0 < Y) (hB : 0 < B) (hd : 0 < d) (hs0 : 0 < s0)
    (hs1 : 0 < s1) (hG : 0 < G) (hne : 48 * s0 * (s1 - s0) ≠ 0)
    (hne1 : 12 * (2 * s0) ^ 2 * (s1 - s0) ≠ 0)
    (ePm2 : Pm2 = G * Y * B ^ 2 * d ^ 3 / (48 * s0 * (s1 - s0))) :
    G * Y * B ^ 2 * d ^ 3 * (2 * s0 - s0) / (12 * (2 * s0) ^ 2 * (s1 - s0)) = Pm2 := by
  subst ePm2
  field_simp
  ring

/-- For the bond energy Gf = 48·P²·s0·(s1 − s0)/(Y·B²·d³), the relative change per relative change of the apex distance s0, with all other quantities fixed, is (s1 − 2·s0)/(s1 − s0). -/
theorem relative_sensitivity_of_bond_energy_to_apex_distance (P Y B d s0 s1 Gf : ℝ) (hP : 0 < P) (hY : 0 < Y) (hB : 0 < B) (hd : 0 < d) (hs0 : 0 < s0)
    (hs1 : 0 < s1) (hne : Gf ≠ 0) (hne1 : s1 - s0 ≠ 0)
    (eGf : Gf = 48 * P ^ 2 * s0 * (s1 - s0) / (Y * B ^ 2 * d ^ 3)) :
    s0 * deriv (fun s0 ↦ 48 * P ^ 2 * s0 * (s1 - s0) / (Y * B ^ 2 * d ^ 3)) s0 / Gf = (s1 - 2 * s0) / (s1 - s0) := by
  subst eGf
  have hder : HasDerivAt (fun s0 ↦ 48 * P ^ 2 * s0 * (s1 - s0) / (Y * B ^ 2 * d ^ 3)) _ s0 :=
    (((hasDerivAt_id' _).const_mul (48 * P ^ 2)).fun_mul ((hasDerivAt_id' _).const_sub s1)).div_const (Y * B ^ 2 * d ^ 3)
  rw [hder.deriv]
  field_simp
  ring

end PeakLoadAndBondEnergyOf
